import Mathlib

/-!
# Distances from the first nucleus in a freezing solder ball

A liquid solder ball of radius rad freezes from a first nucleus, from which a solid front spreads at the same constant speed in every direction. Each point stays liquid for a time proportional to its distance from the nucleus. With a constant nucleation rate per unit volume and time, the expected number of further nucleation events in the liquid ahead of this front is therefore proportional to the integral of that distance over the ball's volume. The values of this integral are taken as 8π rad⁴/5 for a nucleus on the surface and π rad⁴ for a nucleus at the centre. The volume of the ball is 4π rad³/3.
-/

open Real

namespace DistancesFromTheFirstNucleusIn

/-- For a nucleus on the surface, the distance integral 8π rad⁴/5 equals 6/5 of the radius times the volume of the ball. -/
theorem surface_distance_integral_eq_mean_distance_mul_volume (rad : ℝ) (hrad : 0 < rad) :
    8 * π * rad ^ 4 / 5 = 6 * rad / 5 * (4 * π * rad ^ 3 / 3) := by
  ring

/-- For a nucleus at the centre, the distance integral π rad⁴ divided by the volume of the ball gives a mean distance of 3/4 of the radius. -/
theorem mean_distance_from_central_nucleus (rad : ℝ) (hrad : 0 < rad) :
    π * rad ^ 4 / (4 * π * rad ^ 3 / 3) = 3 * rad / 4 := by
  field_simp

/-- The distance integral for a nucleus at the centre is 5/8 of the one for a nucleus on the surface of the same ball. -/
theorem central_to_surface_distance_integral_ratio (rad : ℝ) (hrad : 0 < rad) :
    π * rad ^ 4 / (8 * π * rad ^ 4 / 5) = 5 / 8 := by
  field_simp

end DistancesFromTheFirstNucleusIn
